import Mathlib

/-!
# Screened Rutherford scattering: sampled deflections and the screening parameter

A particle is deflected elastically by a polar angle θ, with a cross section per solid angle proportional to 1/(1 − cos θ + 2η)². The screening parameter η > 0 is `eta`. The distribution function of u = 1 − cos θ is then F(u) = (1 + η)u/(u + 2η). To sample a deflection, a random number `rho`, uniform between 0 and 1, is turned into `xmap` = 2η·rho/(1 + η − rho), the sampled value of 1 − cos θ.

Conversely, η can be inferred from the numbers of deflections beyond two threshold angles θ₁ < θ₂. Here `x` = 1 − cos θ₁, `y` = 1 − cos θ₂, and `q` is the number beyond θ₂ divided by the number beyond θ₁, times (2 − x)/(2 − y). Equating observed and expected counts gives q = (x + 2η)/(y + 2η), hence η = (qy − x)/(2(1 − q)).
-/

open Real

namespace ScreenedRutherfordScatteringSampledDeflectionsAnd

/-- The distribution function of 1 − cos θ, evaluated at the sampled value, equals the random number from which that value was computed. -/
theorem distribution_function_at_sampled_deflection_eq_random_number (eta rho xmap : ℝ) (heta : 0 < eta) (hrho : 0 < rho) (hne : 1 + eta - rho ≠ 0)
    (hne1 : xmap + 2 * eta ≠ 0) (exmap : xmap = 2 * eta * rho / (1 + eta - rho)) :
    (1 + eta) * xmap / (xmap + 2 * eta) = rho := by
  subst exmap
  grind

/-- For the sampled value of 1 − cos θ, the ratio (1 − cos θ)/(1 + cos θ), which is tan²(θ/2), equals η·rho/((1 + η)(1 − rho)). -/
theorem tan_sq_half_angle_ratio_of_sampled_deflection (eta rho xmap : ℝ) (heta : 0 < eta) (hrho : 0 < rho) (hne : 1 + eta - rho ≠ 0)
    (hne1 : 2 - xmap ≠ 0) (hne2 : (1 + eta) * (1 - rho) ≠ 0)
    (exmap : xmap = 2 * eta * rho / (1 + eta - rho)) :
    xmap / (2 - xmap) = eta * rho / ((1 + eta) * (1 - rho)) := by
  subst exmap
  grind

/-- The derivative of the inferred screening parameter with respect to the corrected count ratio q, at fixed threshold angles, is (y − x)/(2(1 − q)²). -/
theorem deriv_inferred_screening_parameter_wrt_count_ratio (x q y : ℝ) (hx : 0 < x) (hq : 0 < q) (hy : 0 < y) (hne : 2 * (1 - q) ≠ 0)
    (hne1 : 2 * (1 - q) ^ 2 ≠ 0) :
    deriv (fun q ↦ (q * y - x) / (2 * (1 - q))) q = (y - x) / (2 * (1 - q) ^ 2) := by
  have hder : HasDerivAt (fun q ↦ (q * y - x) / (2 * (1 - q))) _ q :=
    (((hasDerivAt_id' _).mul_const y).sub_const x).fun_div (((hasDerivAt_id' _).const_sub 1).const_mul 2) hne
  rw [hder.deriv]
  field_simp
  ring

/-- At a fixed random number, the logarithmic derivative of the sampled 1 − cos θ with respect to the screening parameter, d ln(1 − cos θ)/d ln η, is (1 − rho)/(1 + η − rho). -/
theorem log_deriv_sampled_deflection_wrt_screening_parameter (eta rho xmap : ℝ) (heta : 0 < eta) (hrho : 0 < rho) (hne : 1 + eta - rho ≠ 0)
    (hne1 : xmap ≠ 0) (exmap : xmap = 2 * eta * rho / (1 + eta - rho)) :
    deriv (fun eta ↦ 2 * eta * rho / (1 + eta - rho)) eta * eta / xmap = (1 - rho) / (1 + eta - rho) := by
  subst exmap
  have hder : HasDerivAt (fun eta ↦ 2 * eta * rho / (1 + eta - rho)) _ eta :=
    (((hasDerivAt_id' _).const_mul 2).mul_const rho).fun_div (((hasDerivAt_id' _).const_add 1).sub_const rho) hne
  rw [hder.deriv]
  field_simp
  ring

end ScreenedRutherfordScatteringSampledDeflectionsAnd
